import Mathlib

/-!
# Critical heat capacity of the N-component φ⁴ model: poles, source term and fixed-point identities

Consider the critical heat capacity of the φ⁴ model with n order-parameter components in d = 4−ep dimensions and renormalised quartic coupling u. The premises are the truncated minimal-subtraction factors for squared mass and coupling, Z_r = 1+(n+2)u/(6ep) and Z_u = 1+(n+8)u/(6ep), and the flow functions β = −ep·u+(n+8)u²/6−(3n+14)u³/12 and γ = (n+2)u(1−5u/12)/6, with κ = ep−2γ.

The poles P = n/(2ep)+n(n+2)u/(12ep²) are subtracted from the dimensionless heat capacity, whose renormalisation-group equation then has the source B = κP−β·dP/du. Below the critical temperature, its tree-level term is 3Z_r²/(uZ_u).

Here ustar is the fixed-point coupling to second order in ep, and ufac is ustar/ep. gstar and kap are γ and κ at ustar, kou is an explicit expression for kap/ustar, and alfull is the heat-capacity exponent kap/(2−gstar), not expanded in ep.
-/

open Real

namespace CriticalHeatCapacityOfTheN

/-- The derivative of 3Z_r²/Z_u with respect to u at u = 0 is (n−4)/(2ep). This is the pole at order u⁰ in the tree-level heat capacity below the critical temperature. -/
theorem tree_level_pole_below_tc (n ep : ℝ) (hn : 0 < n) (hep : 0 < ep) (hne : 1 + (n + 8) * 0 / (6 * ep) ≠ 0) :
    deriv (fun u ↦ 3 * (1 + (n + 2) * u / (6 * ep)) ^ 2 / (1 + (n + 8) * u / (6 * ep))) 0 = (n - 4) / (2 * ep) := by
  have hder : HasDerivAt (fun u ↦ 3 * (1 + (n + 2) * u / (6 * ep)) ^ 2 / (1 + (n + 8) * u / (6 * ep))) _ 0 :=
    ((((((hasDerivAt_id' _).const_mul (n + 2)).div_const (6 * ep)).const_add 1).fun_pow 2).const_mul 3).fun_div ((((hasDerivAt_id' _).const_mul (n + 8)).div_const (6 * ep)).const_add 1) (by positivity)
  rw [hder.deriv]
  ring

/-- At u = 0, the source B = κP − β·dP/du equals n/2. -/
theorem source_at_zero_coupling_eq_half_n (n ep : ℝ) (hn : 0 < n) (hep : 0 < ep) :
    (ep - 2 * ((n + 2) * 0 / 6 * (1 - 5 * 0 / 12))) * (n / (2 * ep) + n * (n + 2) * 0 / (12 * ep ^ 2)) - ((-ep) * 0 + (n + 8) * 0 ^ 2 / 6 - (3 * n + 14) * 0 ^ 3 / 12) * deriv (fun u ↦ n / (2 * ep) + n * (n + 2) * u / (12 * ep ^ 2)) 0 = n / 2 := by
  have hder : HasDerivAt (fun u ↦ n / (2 * ep) + n * (n + 2) * u / (12 * ep ^ 2)) _ 0 :=
    (((hasDerivAt_id' _).const_mul (n * (n + 2))).div_const (12 * ep ^ 2)).const_add (n / (2 * ep))
  rw [hder.deriv]
  field_simp
  ring

/-- With ν = 1/(2−gstar) and gstar ≠ 2, the heat-capacity exponent alfull = ν·kap equals 2 − dν, where d = 4−ep. -/
theorem heat_capacity_exponent_eq_two_sub_d_nu (n ep ufac ustar gstar kap alfull : ℝ) (hn : 0 < n) (hep : 0 < ep) (hne : 2 - gstar ≠ 0)
    (eufac : ufac = 6 / (n + 8) * (1 + 3 * (3 * n + 14) * ep / (n + 8) ^ 2))
    (eustar : ustar = ep * ufac)
    (egstar : gstar = (n + 2) * ustar / 6 * (1 - 5 * ustar / 12))
    (ekap : kap = ep - 2 * gstar) (ealfull : alfull = kap / (2 - gstar)) :
    alfull = 2 - (4 - ep) / (2 - gstar) := by
  subst ealfull ekap egstar eustar eufac
  grind

/-- The expression kou = 1/ufac − (n+2)(1−5·ustar/12)/3, multiplied by the fixed-point coupling ustar, equals kap. -/
theorem kappa_over_coupling_at_fixed_point (n ep ufac ustar gstar kap kou : ℝ) (hn : 0 < n) (hep : 0 < ep)
    (eufac : ufac = 6 / (n + 8) * (1 + 3 * (3 * n + 14) * ep / (n + 8) ^ 2))
    (eustar : ustar = ep * ufac)
    (egstar : gstar = (n + 2) * ustar / 6 * (1 - 5 * ustar / 12))
    (ekap : kap = ep - 2 * gstar)
    (ekou : kou = 1 / ufac - (n + 2) / 3 * (1 - 5 * ustar / 12)) :
    kou * ustar = kap := by
  subst ekou ekap egstar eustar eufac
  field_simp
  ring

/-- Three times the explicit expression for kap/ustar, evaluated at ep = 0, equals (4−n)/2. -/
theorem three_kappa_over_coupling_at_leading_order (n : ℝ) (hn : 0 < n) (hne : 6 / (n + 8) * (1 + 3 * (3 * n + 14) * 0 / (n + 8) ^ 2) ≠ 0) :
    3 * (1 / (6 / (n + 8) * (1 + 3 * (3 * n + 14) * 0 / (n + 8) ^ 2)) - (n + 2) / 3 * (1 - 5 * (0 * (6 / (n + 8) * (1 + 3 * (3 * n + 14) * 0 / (n + 8) ^ 2))) / 12)) = (4 - n) / 2 := by
  field_simp
  ring

end CriticalHeatCapacityOfTheN
